import Mathlib

/-!
# Viscous stress in the oxide on an oxidising silicon pillar

A long, rigid, initially bare silicon cylinder of radius q is oxidised. The front advances inwards at constant speed k, so the core radius at time t is a = q − k·t. Each volume of silicon yields g volumes of oxide, so the outer oxide radius b satisfies b² = a² + g(q² − a²). At the front the oxide moves outwards with velocity w = (g − 1)k relative to the silicon.

The oxide is an incompressible Newtonian fluid of constant viscosity y in axisymmetric radial flow. Inertia and surface tensions are neglected, and the outer surface is stress-free. At radius r the velocity is v = w·a/r, the radial stress is srr = −2y·w·a(1/r² − 1/b²), and the hoop stress is stt = 2y·w·a(1/r² + 1/b²). Stresses are relative to ambient pressure, with tension positive.
-/

open Real

namespace ViscousStressInTheOxideOn

/-- The velocity field v = w·a/r satisfies the incompressibility condition d(r·v)/dr = 0. -/
theorem radial_flow_is_incompressible (r a w : ℝ) (hr : 0 < r) (ha : 0 < a) (hw : 0 < w) :
    deriv (fun r ↦ r * (w * a / r)) r = 0 := by
  have hder : HasDerivAt (fun r ↦ r * (w * a / r)) _ r :=
    (hasDerivAt_id' _).fun_mul ((hasDerivAt_const _ (w * a)).fun_div (hasDerivAt_id' _) (by positivity))
  rw [hder.deriv]
  field_simp
  ring

/-- For the given stresses and velocity field, the hoop stress minus the radial stress equals twice the viscosity times the difference between the hoop strain rate v/r and the radial strain rate dv/dr. -/
theorem stress_difference_obeys_newtonian_law (r a b w y srr stt v : ℝ) (hr : 0 < r) (ha : 0 < a) (hb : 0 < b) (hw : 0 < w)
    (hy : 0 < y) (esrr : srr = (-2) * y * w * a * (1 / r ^ 2 - 1 / b ^ 2))
    (estt : stt = 2 * y * w * a * (1 / r ^ 2 + 1 / b ^ 2)) (ev : v = w * a / r) :
    stt - srr = 2 * y * (v / r - deriv (fun r ↦ w * a / r) r) := by
  subst ev estt esrr
  have hder : HasDerivAt (fun r ↦ w * a / r) _ r :=
    (hasDerivAt_const _ (w * a)).fun_div (hasDerivAt_id' _) (by positivity)
  rw [hder.deriv]
  ring

/-- The expression for the radial stress is zero at the outer oxide surface r = b. -/
theorem radial_stress_vanishes_at_outer_surface (a b w y : ℝ) (ha : 0 < a) (hb : 0 < b) (hw : 0 < w) (hy : 0 < y) :
    (-2) * y * w * a * (1 / b ^ 2 - 1 / b ^ 2) = 0 := by
  ring

/-- The rate of work of the front on the oxide per unit pillar length, which is minus the radial stress at r = a times the velocity w times the circumference 2πa, equals 4π·y·w²·a²(1/a² − 1/b²). -/
theorem power_delivered_by_front (a b w y : ℝ) (ha : 0 < a) (hb : 0 < b) (hw : 0 < w) (hy : 0 < y) :
    (-((-2) * y * w * a * (1 / a ^ 2 - 1 / b ^ 2))) * w * 2 * π * a = 4 * π * y * w ^ 2 * a ^ 2 * (1 / a ^ 2 - 1 / b ^ 2) := by
  ring

/-- With b² = a² + g(q² − a²) and nonzero denominators, the factor 1/a − a/b², which multiplies −2y·w in the radial stress at the front, equals g(q² − a²)/(a(g·q² − (g − 1)a²)). -/
theorem front_stress_geometric_factor_in_core_radius (a g q : ℝ) (ha : 0 < a) (hg : 0 < g) (hq : 0 < q)
    (hne : a ^ 2 + g * (q ^ 2 - a ^ 2) ≠ 0) (hne1 : a * (g * q ^ 2 - (g - 1) * a ^ 2) ≠ 0) :
    1 / a - a / (a ^ 2 + g * (q ^ 2 - a ^ 2)) = g * (q ^ 2 - a ^ 2) / (a * (g * q ^ 2 - (g - 1) * a ^ 2)) := by
  grind

/-- With the core radius a = q − k·t, half the time derivative of the squared outer radius b² = a² + g(q² − a²) equals (g − 1)k·a. -/
theorem growth_rate_of_squared_outer_radius (g k t q : ℝ) (hg : 0 < g) (hk : 0 < k) (ht : 0 < t) (hq : 0 < q) :
    deriv (fun t ↦ (q - k * t) ^ 2 + g * (q ^ 2 - (q - k * t) ^ 2)) t / 2 = (g - 1) * k * (q - k * t) := by
  have hder : HasDerivAt (fun t ↦ (q - k * t) ^ 2 + g * (q ^ 2 - (q - k * t) ^ 2)) _ t :=
    ((((hasDerivAt_id' _).const_mul k).const_sub q).fun_pow 2).fun_add ((((((hasDerivAt_id' _).const_mul k).const_sub q).fun_pow 2).const_sub (q ^ 2)).const_mul g)
  rw [hder.deriv]
  ring

end ViscousStressInTheOxideOn
